import Mathlib

/-!
# Diffusion and migration of ions in a binary salt

A dilute, electroneutral binary salt solution carries current across a stagnant film to a cathode at x = 0. Cation and anion have charge numbers z > 0 and −w < 0 and diffusion coefficients Da and Db; ψ = Fφ/RT is the scaled electric potential.

In a two-site model, p and q are the bulk and surface cation concentrations and y = ψ(bulk)−ψ(surface). The cation flux across a link of length d is (Da/d)(p−q+z·y·L), with logarithmic mean L = (p−q)/log(p/q).

In the continuous film, p is the local cation concentration, g = dp/dx and e = dψ/dx. The Nernst–Planck fluxes toward the cathode are J₊ = Da(g+z·p·e) and J₋ = Db(z/w)(g−w·p·e), and the current density is i = F(z·J₊−w·J₋). The salt diffusion coefficient is D_salt = (z+w)·Da·Db/(z·Da+w·Db), and the cation transference number is t₊ = z·Da/(z·Da+w·Db).
-/

open Real

namespace DiffusionAndMigrationOfIonsIn

/-- For unequal positive site concentrations, the cation flux across the link, in units of Da/d, equals the logarithmic mean concentration times log(p/q) + z·y, the electrochemical potential difference in units of RT. -/
theorem link_flux_eq_log_mean_mul_electrochemical_difference (z p q y : ℝ) (hz : 0 < z) (hp : 0 < p) (hq : 0 < q) (hne : log (p / q) ≠ 0) :
    p - q + z * y * (p - q) / log (p / q) = (p - q) / log (p / q) * (log (p / q) + z * y) := by
  field_simp

/-- The Nernst–Planck cation flux in the electroneutral binary salt is the sum of a salt diffusion term and a term proportional to the current density: J₊ = D_salt·g + t₊·i/(zF). -/
theorem cation_flux_eq_salt_diffusion_add_transference (z w p Da Db g e : ℝ) (hz : 0 < z) (hw : 0 < w) (hp : 0 < p) (hDa : 0 < Da)
    (hDb : 0 < Db) :
    Da * (g + z * p * e) = (z + w) * Da * Db / (z * Da + w * Db) * g + z * Da / (z * Da + w * Db) * (z * Da * (g + z * p * e) - w * Db * (z / w) * (g - w * p * e)) / z := by
  field_simp
  ring

/-- The ratio D_salt/(1 − t₊) equals (1 + z/w)·Da, which does not depend on the anion diffusion coefficient. -/
theorem salt_diffusivity_div_one_sub_transference_eq (z w Da Db : ℝ) (hz : 0 < z) (hw : 0 < w) (hDa : 0 < Da) (hDb : 0 < Db)
    (hne : 1 - z * Da / (z * Da + w * Db) ≠ 0) :
    (z + w) * Da * Db / (z * Da + w * Db) / (1 - z * Da / (z * Da + w * Db)) = (1 + z / w) * Da := by
  field_simp
  ring

end DiffusionAndMigrationOfIonsIn
